import Mathlib

/-!
# Flow of backscattering and forward scattering in a one-dimensional electron chain

Spin-1/2 electrons on a chain away from half filling interact by backscattering y₁ and forward scattering y₂ (in units of πħv_F, positive when repulsive). As the cutoff E = E₀e^(−l) is lowered, weak couplings flow to second order as dy₁/dl = −y₁² and dy₂/dl = −y₁²/2, leaving the charge coupling 2y₂ − y₁ constant. The quasiparticle weight Z obeys d(ln Z)/dl = −(y₁² − y₁y₂ + y₂²)/4.

In the flow solutions, u is the magnitude of the initial backscattering (y₁(0) = u for repulsion, −u for attraction), and yb is the charge coupling. In the weight identity, ya is y₁ and yb is y₂. For the spin gap, written Eφ(y₁), u = −y₁ is the magnitude of the running attractive backscattering, and b is the unspecified coefficient in the extended flow dy₁/dl = −y₁² + by₁³.
-/

open Real

namespace FlowOfBackscatteringAndForwardScattering

/-- For repulsive initial backscattering u > 0, the running coupling y₁(l) = u/(1 + ul) satisfies dy₁/dl = −y₁² at every l > 0. -/
theorem repulsive_backscattering_solves_flow_equation (l u : ℝ) (hl : 0 < l) (hu : 0 < u) :
    deriv (fun l ↦ u / (1 + u * l)) l = -(u / (1 + u * l)) ^ 2 := by
  have hder : HasDerivAt (fun l ↦ u / (1 + u * l)) _ l :=
    (hasDerivAt_const _ u).fun_div (((hasDerivAt_id' _).const_mul u).const_add 1) (by positivity)
  rw [hder.deriv]
  field_simp
  ring

/-- With a constant charge coupling yb and y₁(l) = u/(1 + ul), u > 0, the forward scattering y₂ = (yb + y₁)/2 satisfies dy₂/dl = −y₁²/2 at every l > 0. -/
theorem forward_scattering_solves_flow_equation (l u yb : ℝ) (hl : 0 < l) (hu : 0 < u) :
    deriv (fun l ↦ (yb + u / (1 + u * l)) / 2) l = (-(u / (1 + u * l)) ^ 2) / 2 := by
  have hder : HasDerivAt (fun l ↦ (yb + u / (1 + u * l)) / 2) _ l :=
    (((hasDerivAt_const _ u).fun_div (((hasDerivAt_id' _).const_mul u).const_add 1) (by positivity)).const_add yb).div_const 2
  rw [hder.deriv]
  field_simp
  ring

/-- At l = 1/u, the repulsive backscattering y₁(l) = u/(1 + ul) equals half its initial value u. -/
theorem repulsive_backscattering_halved_at_inverse_coupling (u : ℝ) (hu : 0 < u) :
    u / (1 + u * (1 / u)) = u / 2 := by
  field_simp
  ring

/-- For attractive initial backscattering −u < 0, the solution y₁(l) = −u/(1 − ul) of the second-order flow equals −1 at l = 1/u − 1. -/
theorem attractive_backscattering_reaches_minus_one (u : ℝ) (hu : 0 < u) (hne : 1 - u * (1 / u - 1) ≠ 0) :
    (-u) / (1 - u * (1 / u - 1)) = -1 := by
  grind

/-- The expression (y₁² − y₁y₂ + y₂²)/4 for the decay rate of the quasiparticle weight equals the sum of a charge part (2y₂ − y₁)²/16 and a spin part 3y₁²/16. -/
theorem weight_decay_rate_splits_into_charge_and_spin_parts (ya yb : ℝ) :
    (ya ^ 2 - ya * yb + yb ^ 2) / 4 = (2 * yb - ya) ^ 2 / 16 + 3 * ya ^ 2 / 16 := by
  ring

/-- For attractive running backscattering y₁ = −u < 0 and b > 0, take ln φ = 1/y₁ − b ln|y₁| + b ln(1 − by₁). Its derivative with respect to y₁ times the flow rate −y₁² + by₁³ equals 1, which is the condition for the spin gap Eφ to be independent of l. -/
theorem log_gap_function_grows_at_unit_rate (u b : ℝ) (hu : 0 < u) (hb : 0 < b) :
    (-deriv (fun u ↦ (-1) / u - b * log u + b * log (1 + b * u)) u) * ((-u ^ 2) - b * u ^ 3) = 1 := by
  have hder : HasDerivAt (fun u ↦ (-1) / u - b * log u + b * log (1 + b * u)) _ u :=
    (((hasDerivAt_const _ (-1)).fun_div (hasDerivAt_id' _) (by positivity)).fun_sub (((hasDerivAt_id' _).log (by positivity)).const_mul b)).fun_add (((((hasDerivAt_id' _).const_mul b).const_add 1).log (by positivity)).const_mul b)
  rw [hder.deriv]
  field_simp
  ring

end FlowOfBackscatteringAndForwardScattering
